import Mathlib

/-!
# Slopes of a ferroelectric loop with a series dead layer

A ferroelectric film of thickness hh − t lies between flat electrodes, in series with a linear, non-switching dead layer of thickness t; hh is the total thickness. Edge fields are neglected, neither layer conducts, and their interface carries no free charge, so the plane-averaged displacement Dd is the same in both. The voltage is V = (hh − t)·E_f + t·Dd/(e0·ed), where E_f is the field in the ferroelectric, e0 the vacuum permittivity and ed the dead layer's relative permittivity. During upward switching, E_f is assumed to stay at the internal coercive field Ec. Between switching events the polarisation Pf is fixed and Dd = e0·ef·E_f + Pf, where ef is the ferroelectric's background relative permittivity. Loop slopes are written as reciprocals of the derivative of the plotted field with respect to Dd. All variables in the theorems are taken positive.
-/

open Real

namespace SlopesOfAFerroelectricLoopWith

/-- With the ferroelectric's field held at Ec, the slope of the displacement against the applied field V/hh is e0·ed·hh/t. -/
theorem switching_ramp_slope (hh t ed e0 Dd Ec : ℝ) (hhh : 0 < hh) (ht : 0 < t) (hed : 0 < ed) (he0 : 0 < e0)
    (hDd : 0 < Dd) (hEc : 0 < Ec)
    (hne : deriv (fun Dd ↦ ((hh - t) * Ec + t * Dd / (e0 * ed)) / hh) Dd ≠ 0) :
    1 / deriv (fun Dd ↦ ((hh - t) * Ec + t * Dd / (e0 * ed)) / hh) Dd = e0 * ed * hh / t := by
  have hder : HasDerivAt (fun Dd ↦ ((hh - t) * Ec + t * Dd / (e0 * ed)) / hh) _ Dd :=
    ((((hasDerivAt_id' _).const_mul t).div_const (e0 * ed)).const_add ((hh - t) * Ec)).div_const hh
  rw [hder.deriv]
  field_simp

/-- At fixed polarisation Pf, the slope of the displacement against the applied field V/hh is e0/((1 − t/hh)/ef + t/(hh·ed)). -/
theorem slope_at_fixed_polarisation (hh t ed ef e0 Dd Pf : ℝ) (hhh : 0 < hh) (ht : 0 < t) (hed : 0 < ed) (hef : 0 < ef)
    (he0 : 0 < e0) (hDd : 0 < Dd) (hPf : 0 < Pf)
    (hne : deriv (fun Dd ↦ (1 - t / hh) * (Dd - Pf) / (e0 * ef) + t * Dd / (hh * e0 * ed)) Dd ≠ 0)
    (hne1 : (1 - t / hh) / ef + t / (hh * ed) ≠ 0) :
    1 / deriv (fun Dd ↦ (1 - t / hh) * (Dd - Pf) / (e0 * ef) + t * Dd / (hh * e0 * ed)) Dd = e0 / ((1 - t / hh) / ef + t / (hh * ed)) := by
  have hder : HasDerivAt (fun Dd ↦ (1 - t / hh) * (Dd - Pf) / (e0 * ef) + t * Dd / (hh * e0 * ed)) _ Dd :=
    ((((hasDerivAt_id' _).sub_const Pf).const_mul (1 - t / hh)).div_const (e0 * ef)).fun_add (((hasDerivAt_id' _).const_mul t).div_const (hh * e0 * ed))
  rw [hder.deriv]
  field_simp

/-- The switching slope e0·ed·hh/t divided by the slope at fixed polarisation equals 1 + ed·(hh − t)/(ef·t). -/
theorem ratio_of_switching_slope_to_fixed_polarisation_slope (hh t ed ef e0 : ℝ) (hhh : 0 < hh) (ht : 0 < t) (hed : 0 < ed) (hef : 0 < ef)
    (he0 : 0 < e0) (hne : e0 / ((1 - t / hh) / ef + t / (hh * ed)) ≠ 0)
    (hne1 : (1 - t / hh) / ef + t / (hh * ed) ≠ 0) :
    e0 * ed * hh / t / (e0 / ((1 - t / hh) / ef + t / (hh * ed))) = 1 + ed * (hh - t) / (ef * t) := by
  field_simp
  ring

/-- With the ferroelectric's field held at Ec, the slope of the displacement against V/(hh − t), the voltage divided by the ferroelectric's thickness alone, is e0·ed·(hh − t)/t. -/
theorem switching_slope_against_voltage_per_ferroelectric_thickness (hh t ed e0 Dd Ec : ℝ) (hhh : 0 < hh) (ht : 0 < t) (hed : 0 < ed) (he0 : 0 < e0)
    (hDd : 0 < Dd) (hEc : 0 < Ec)
    (hne : deriv (fun Dd ↦ ((hh - t) * Ec + t * Dd / (e0 * ed)) / (hh - t)) Dd ≠ 0)
    (hne1 : hh - t ≠ 0) :
    1 / deriv (fun Dd ↦ ((hh - t) * Ec + t * Dd / (e0 * ed)) / (hh - t)) Dd = e0 * ed * (hh - t) / t := by
  have hder : HasDerivAt (fun Dd ↦ ((hh - t) * Ec + t * Dd / (e0 * ed)) / (hh - t)) _ Dd :=
    ((((hasDerivAt_id' _).const_mul t).div_const (e0 * ed)).const_add ((hh - t) * Ec)).div_const (hh - t)
  rw [hder.deriv]
  field_simp

end SlopesOfAFerroelectricLoopWith
